import Mathlib

/-!
# Raster and vector writing times of an electron beam

An electron beam writes a pattern in raster or vector mode, with the same current and the same dwell time per address. The raster beam steps through the whole area and is blanked where nothing is written. The vector beam visits only the written addresses and settles, blanked, before each figure. Here dd is the dose (charge per unit of written area), jj the beam current while unblanked, cc the written fraction of the area, mm the number of figures per unit area and tt the settling time per figure. Per unit area, raster writing takes dd/jj and vector writing cc·dd/jj + mm·tt. Any other time is the same in both modes: it cancels in the difference of the two times and is set to zero in their ratio.
-/

open Real

namespace RasterAndVectorWritingTimesOf

/-- The derivative of the raster time minus the vector time, both per unit area, with respect to the beam current is −(1 − cc)·dd/jj². -/
theorem deriv_raster_sub_vector_time_wrt_current (dd jj cc mm tt : ℝ) (hdd : 0 < dd) (hjj : 0 < jj) (hcc : 0 < cc) (hmm : 0 < mm)
    (htt : 0 < tt) :
    deriv (fun jj ↦ dd / jj - cc * dd / jj - mm * tt) jj = (-(1 - cc)) * dd / jj ^ 2 := by
  have hder : HasDerivAt (fun jj ↦ dd / jj - cc * dd / jj - mm * tt) _ jj :=
    (((hasDerivAt_const _ dd).fun_div (hasDerivAt_id' _) (by positivity)).fun_sub ((hasDerivAt_const _ (cc * dd)).fun_div (hasDerivAt_id' _) (by positivity))).sub_const (mm * tt)
  rw [hder.deriv]
  ring

/-- The ratio of raster time to vector time equals 1/(cc + (1 − cc)·jj/I*). Here I* = (1 − cc)·dd/(mm·tt) is the crossover current, at which the two modes take equal time. -/
theorem raster_vector_time_ratio_eq_via_crossover_current (dd jj cc mm tt : ℝ) (hdd : 0 < dd) (hjj : 0 < jj) (hcc : 0 < cc) (hmm : 0 < mm)
    (htt : 0 < tt) (hne : cc + (1 - cc) * jj / ((1 - cc) * dd / (mm * tt)) ≠ 0)
    (hne1 : (1 - cc) * dd / (mm * tt) ≠ 0) :
    dd / jj / (cc * dd / jj + mm * tt) = 1 / (cc + (1 - cc) * jj / ((1 - cc) * dd / (mm * tt))) := by
  grind

end RasterAndVectorWritingTimesOf
